import Mathlib

/-!
# Removal of bound nitrogen from an oxide film by atomic oxygen

Atomic oxygen diffuses into a nitrided silicon dioxide film, is lost there at a constant frequency, and is taken up at the interface with silicon. Its concentration is steady. Bound nitrogen is immobile, initially uniform, and removed at a rate first order in both oxygen and nitrogen.

x is the depth from the surface, dd the film thickness, t the exposure time, L the decay length of the oxygen profile and Dd the diffusion coefficient of oxygen. cs is the oxygen concentration just inside the surface, ks the removal rate constant, ns the initial number density of bound nitrogen and Nf its density at depth x and time t. bb = v·L/Dd, where v is the uptake velocity at the interface. For nitrogen removal, bb = 1, so the oxygen concentration is cs·exp(−x/L).
-/

open Real

namespace RemovalOfBoundNitrogenFromAn

/-- For the hyperbolic oxygen profile, the diffusive flux at the interface equals the uptake velocity bb·Dd/L times the oxygen concentration there. -/
theorem oxygen_profile_satisfies_interface_uptake_condition (L Dd cs bb dd : ℝ) (hL : 0 < L) (hDd : 0 < Dd) (hcs : 0 < cs) (hbb : 0 < bb)
    (hdd : 0 < dd) :
    (-Dd) * deriv (fun x ↦ cs * (cosh ((dd - x) / L) + bb * sinh ((dd - x) / L)) / (cosh (dd / L) + bb * sinh (dd / L))) dd = bb * Dd / L * (cs * (cosh ((dd - dd) / L) + bb * sinh ((dd - dd) / L)) / (cosh (dd / L) + bb * sinh (dd / L))) := by
  have hder : HasDerivAt (fun x ↦ cs * (cosh ((dd - x) / L) + bb * sinh ((dd - x) / L)) / (cosh (dd / L) + bb * sinh (dd / L))) _ dd :=
    (((((hasDerivAt_id' _).const_sub dd).div_const L).cosh.fun_add ((((hasDerivAt_id' _).const_sub dd).div_const L).sinh.const_mul bb)).const_mul cs).div_const (cosh (dd / L) + bb * sinh (dd / L))
  rw [hder.deriv]
  simp
  ring

/-- At a fixed depth, the time derivative of the nitrogen density ns·exp(−ks·cs·t·exp(−x/L)) equals −ks times the local oxygen concentration times the nitrogen density. -/
theorem nitrogen_density_satisfies_removal_rate_law (x t L ks cs ns Nf : ℝ) (hx : 0 < x) (ht : 0 < t) (hL : 0 < L) (hks : 0 < ks)
    (hcs : 0 < cs) (hns : 0 < ns) (eNf : Nf = ns * exp ((-ks) * cs * t * exp ((-x) / L))) :
    deriv (fun t ↦ ns * exp ((-ks) * cs * t * exp ((-x) / L))) t = (-ks) * cs * exp ((-x) / L) * Nf := by
  subst eNf
  have hder : HasDerivAt (fun t ↦ ns * exp ((-ks) * cs * t * exp ((-x) / L))) _ t :=
    (((hasDerivAt_id' _).const_mul ((-ks) * cs)).mul_const (exp ((-x) / L))).exp.const_mul ns
  rw [hder.deriv]
  ring

/-- The half-removal depth L·ln(ks·cs·t/ln 2) has the time derivative L/t. -/
theorem half_removal_depth_speed_eq_decay_length_div_time (t L ks cs : ℝ) (ht : 0 < t) (hL : 0 < L) (hks : 0 < ks) (hcs : 0 < cs) (hne : log 2 ≠ 0) :
    deriv (fun t ↦ L * log (ks * cs * t / log 2)) t = L / t := by
  have hder : HasDerivAt (fun t ↦ L * log (ks * cs * t / log 2)) _ t :=
    ((((hasDerivAt_id' _).const_mul (ks * cs)).div_const (log 2)).log (by positivity)).const_mul L
  rw [hder.deriv]
  field_simp

end RemovalOfBoundNitrogenFromAn
